import Mathlib

/-!
# Coverage and transfer-matrix eigenvalues of an interacting adatom chain

Adatoms occupy a straight row of equivalent adsorption sites, at most one per site, in equilibrium at temperature T and chemical potential μ. Each occupied nearest-neighbour pair costs an energy w, and there is no other interaction. A single adatom contributes a site free energy ε that does not depend on coverage. The row is treated as a ring in the limit of infinitely many sites.

The symbols are z = exp((μ − ε)/kT) and q = exp(−w/kT). The transfer matrix has the rows (1, √z) and (√z, zq); lamp is its larger and lamm its smaller eigenvalue. Their difference is rad = √((1 − zq)² + 4z), and Bz = (1 + zq)/rad is their sum divided by their difference. The coverage, the mean number of adatoms per site, is cov = (1 + (zq − 1)/rad)/2.
-/

open Real

namespace CoverageAndTransferMatrixEigenvaluesOf

/-- The derivative of the coverage with respect to z at fixed q, multiplied by z, equals cov·(1 − cov)·Bz. -/
theorem z_mul_deriv_coverage_eq (z q rad Bz cov : ℝ) (hz : 0 < z) (hq : 0 < q) (hne : rad ≠ 0)
    (hne1 : √((1 - z * q) ^ 2 + 4 * z) ≠ 0) (erad : rad = √((1 - z * q) ^ 2 + 4 * z))
    (eBz : Bz = (1 + z * q) / rad) (ecov : cov = (1 + (z * q - 1) / rad) / 2) :
    z * deriv (fun z ↦ (1 + (z * q - 1) / √((1 - z * q) ^ 2 + 4 * z)) / 2) z = cov * (1 - cov) * Bz := by
  subst ecov eBz erad
  have hder : HasDerivAt (fun z ↦ (1 + (z * q - 1) / √((1 - z * q) ^ 2 + 4 * z)) / 2) _ z :=
    (((((hasDerivAt_id' _).mul_const q).sub_const 1).fun_div ((((((hasDerivAt_id' _).mul_const q).const_sub 1).fun_pow 2).fun_add ((hasDerivAt_id' _).const_mul 4)).sqrt (by positivity)) hne1).const_add 1).div_const 2
  rw [hder.deriv]
  grind

/-- The ratio of the smaller to the larger transfer-matrix eigenvalue equals (Bz − 1)/(Bz + 1). -/
theorem eigenvalue_ratio_eq (z q rad Bz lamm lamp : ℝ) (hz : 0 < z) (hq : 0 < q) (hne : rad ≠ 0) (hne1 : lamp ≠ 0)
    (hne2 : Bz + 1 ≠ 0) (erad : rad = √((1 - z * q) ^ 2 + 4 * z))
    (eBz : Bz = (1 + z * q) / rad) (elamm : lamm = (1 + z * q - rad) / 2)
    (elamp : lamp = (1 + z * q + rad) / 2) :
    lamm / lamp = (Bz - 1) / (Bz + 1) := by
  subst elamp elamm eBz erad
  field_simp

end CoverageAndTransferMatrixEigenvaluesOf
